import Mathlib

/-!
# A dielectric sphere in a uniform field: surface conditions and the factor (ε − 1)/(ε + 2)

A homogeneous, isotropic sphere of radius a and relative permittivity ep lies in vacuum. In the Rayleigh limit the exciting field Ee is uniform across it and the near field is static. With r the distance from the centre and th the polar angle from the field direction, the potential is taken as

inside: −3/(ep + 2) · Ee · r · cos th,
outside: −Ee · r · cos th + K · Ee · a³ · cos th / r²,

where K = (ep − 1)/(ep + 2) sets the induced dipole. Here a, ep, Ee and th are real and positive.

For a complex relative permittivity ε, u denotes Re ε and v denotes Im ε. Then K = (ε − 1)/(ε + 2), whose numerator and denominator have the squared moduli (u − 1)² + v² and (u + 2)² + v².
-/

open Real

namespace ADielectricSphereInAUniform

/-- At the surface r = a, the outside potential of the uniform field and the induced dipole equals the inside potential. -/
theorem potential_continuous_at_sphere_surface (th a ep Ee : ℝ) (hth : 0 < th) (ha : 0 < a) (hep : 0 < ep) (hEe : 0 < Ee) :
    (-Ee) * a * cos th + (ep - 1) / (ep + 2) * Ee * a ^ 3 * cos th / a ^ 2 = (-3) / (ep + 2) * Ee * a * cos th := by
  field_simp
  ring

/-- At r = a, the derivative of the outside potential with respect to r equals ep times that of the inside potential. This is the continuity of the radial electric displacement. -/
theorem radial_displacement_continuous_at_sphere_surface (th a ep Ee : ℝ) (hth : 0 < th) (ha : 0 < a) (hep : 0 < ep) (hEe : 0 < Ee) :
    deriv (fun r ↦ (-Ee) * r * cos th + (ep - 1) / (ep + 2) * Ee * a ^ 3 * cos th / r ^ 2) a = ep * deriv (fun r ↦ (-3) / (ep + 2) * Ee * r * cos th) a := by
  have hder1 : HasDerivAt (fun r ↦ (-Ee) * r * cos th + (ep - 1) / (ep + 2) * Ee * a ^ 3 * cos th / r ^ 2) _ a :=
    (((hasDerivAt_id' _).const_mul (-Ee)).mul_const (cos th)).fun_add ((hasDerivAt_const _ ((ep - 1) / (ep + 2) * Ee * a ^ 3 * cos th)).fun_div ((hasDerivAt_id' _).fun_pow 2) (by positivity))
  have hder2 : HasDerivAt (fun r ↦ (-3) / (ep + 2) * Ee * r * cos th) _ a :=
    ((hasDerivAt_id' _).const_mul ((-3) / (ep + 2) * Ee)).mul_const (cos th)
  rw [hder1.deriv, hder2.deriv]
  field_simp
  ring

end ADielectricSphereInAUniform
